import Mathlib

/-!
# Electron capture by oxygen on an n-type oxide film

Adsorbed oxygen captures electrons at the surface of an n-type oxide film with uniform donors and an abrupt depletion edge. No electron is released, and the capture rate is κ·p·(donor density)·exp(−barrier/kT), with oxygen pressure p and rate coefficient κ.

q1 is the elementary charge, e1 the film's permittivity, cN or sN the starting coverage (captured electrons per area), cD or dN the donor density, kq the thermal energy kT, and kt = e1·kq/q1². After the start, v further electrons per area are captured. Bs or bb is the linear coefficient of v in the barrier rise divided by kT, rr the starting capture rate, tt the time since the start, and w = κ·p·tt. bs is the starting barrier divided by kT, xs = bb·rr·tt, ns the further captured density when the barrier rise is kept linear, and gs = xs/((1 + xs)·log(1 + xs)).
-/

open Real

namespace ElectronCaptureByOxygenOnAn

/-- The derivative of the surface barrier, in units of kT, with respect to the coverage is Bs at the starting coverage. -/
theorem deriv_barrier_wrt_coverage (q1 e1 cN cD kq Bs : ℝ) (hq1 : 0 < q1) (he1 : 0 < e1) (hcN : 0 < cN) (hcD : 0 < cD)
    (hkq : 0 < kq) (eBs : Bs = q1 ^ 2 * cN / (e1 * cD * kq)) :
    deriv (fun cN ↦ q1 ^ 2 * cN ^ 2 / (2 * e1 * cD * kq)) cN = Bs := by
  subst eBs
  have hder : HasDerivAt (fun cN ↦ q1 ^ 2 * cN ^ 2 / (2 * e1 * cD * kq)) _ cN :=
    (((hasDerivAt_id' _).fun_pow 2).const_mul (q1 ^ 2)).div_const (2 * e1 * cD * kq)
  rw [hder.deriv]
  ring

/-- When v further electrons per area are captured, the barrier in units of kT rises by exactly a linear term Bs·v plus a quadratic term Bs·v²/(2·cN). -/
theorem barrier_rise_eq_linear_add_quadratic (q1 e1 cN cD kq v Bs : ℝ) (hq1 : 0 < q1) (he1 : 0 < e1) (hcN : 0 < cN) (hcD : 0 < cD)
    (hkq : 0 < kq) (hv : 0 < v) (eBs : Bs = q1 ^ 2 * cN / (e1 * cD * kq)) :
    q1 ^ 2 * ((cN + v) ^ 2 - cN ^ 2) / (2 * e1 * cD * kq) = Bs * v + Bs * v ^ 2 / (2 * cN) := by
  subst eBs
  field_simp
  ring

/-- If the further captured density follows the Elovich law log(1 + bb·rr·tt)/bb, its time derivative is the starting rate divided by 1 + bb·rr·tt. -/
theorem deriv_elovich_density_wrt_time (rr tt bb : ℝ) (hrr : 0 < rr) (htt : 0 < tt) (hbb : 0 < bb) :
    deriv (fun tt ↦ log (1 + bb * rr * tt) / bb) tt = rr / (1 + bb * rr * tt) := by
  have hder : HasDerivAt (fun tt ↦ log (1 + bb * rr * tt) / bb) _ tt :=
    ((((hasDerivAt_id' _).const_mul (bb * rr)).const_add 1).log (by positivity)).div_const bb
  rw [hder.deriv]
  field_simp

/-- The logarithmic slope of the further captured density ns with respect to w, the product of rate coefficient, oxygen pressure and time, is gs. The starting coverage, donor density and temperature are held fixed. -/
theorem log_slope_captured_density_wrt_oxygen_exposure (sN dN kt w bs xs gs ns : ℝ) (hsN : 0 < sN) (hdN : 0 < dN) (hkt : 0 < kt) (hw : 0 < w)
    (hne : (1 + xs) * log (1 + xs) ≠ 0) (hne1 : ns ≠ 0) (ebs : bs = sN ^ 2 / (2 * dN * kt))
    (exs : xs = sN / (dN * kt) * w * dN * exp (-bs))
    (egs : gs = xs / ((1 + xs) * log (1 + xs))) (ens : ns = dN * kt / sN * log (1 + xs)) :
    w * deriv (fun w ↦ dN * kt / sN * log (1 + sN / (dN * kt) * w * dN * exp (-(sN ^ 2 / (2 * dN * kt))))) w / ns = gs := by
  subst ens egs exs ebs
  have hder : HasDerivAt (fun w ↦ dN * kt / sN * log (1 + sN / (dN * kt) * w * dN * exp (-(sN ^ 2 / (2 * dN * kt))))) _ w :=
    ((((((hasDerivAt_id' _).const_mul (sN / (dN * kt))).mul_const dN).mul_const (exp (-(sN ^ 2 / (2 * dN * kt))))).const_add 1).log (by positivity)).const_mul (dN * kt / sN)
  rw [hder.deriv]
  field_simp

end ElectronCaptureByOxygenOnAn
